import Mathlib

/-!
# Kirkwood's lower bound on the polarisability with two and three excited levels

Electrons (mass m, charge −e) in a nondegenerate ground state ψ₀ feel a static field F along z. M = Σzᵢ has zero ground-state mean, and q = eF. Excited levels a, b, c have excitation energies Da, Db, Dc, real matrix elements Ma = ⟨a|M|ψ₀⟩, Mb = ⟨b|M|ψ₀⟩, and oscillator strengths fa, fb, fc, where fa = 2m·Da·Ma²/ħ², etc. These quantities and q are assumed positive.

With S(k) = fa·Daᵏ + fb·Dbᵏ + … summed over the retained levels, second-order perturbation theory gives the polarisability α = (e²ħ²/m)S(−2). For a trial first-order correction aa|a⟩ + ab|b⟩, the Hylleraas functional is J = Da·aa² + Db·ab² + 2q(Ma·aa + Mb·ab). Kirkwood's choice aa = cc·Ma, ab = cc·Mb, with one real constant cc, gives J = (ħ²/2m)[cc²·S(0) + 2cc·q·S(−1)]. His bound is α_K = (e²ħ²/m)S(−1)²/S(0).
-/

open Real

namespace KirkwoodSLowerBoundOnThe

/-- With two excited levels, the Hylleraas functional equals the squared deviations of aa and ab from −q·Ma/Da and −q·Mb/Db, weighted by the excitation energies and summed, minus q²(Ma²/Da + Mb²/Db), which is αF²/2. -/
theorem hylleraas_functional_completed_square (Da Db Ma Mb q aa ab : ℝ) (hDa : 0 < Da) (hDb : 0 < Db) (hMa : 0 < Ma) (hMb : 0 < Mb)
    (hq : 0 < q) :
    Da * aa ^ 2 + Db * ab ^ 2 + 2 * q * (Ma * aa + Mb * ab) = Da * (aa + q * Ma / Da) ^ 2 + Db * (ab + q * Mb / Db) ^ 2 - q ^ 2 * (Ma ^ 2 / Da + Mb ^ 2 / Db) := by
  field_simp
  ring

/-- With two excited levels and Kirkwood's trial function, the derivative of the Hylleraas functional (in units of ħ²/2m) with respect to cc vanishes at cc = −q·S(−1)/S(0). -/
theorem kirkwood_functional_stationary_point (Da Db fa fb q : ℝ) (hDa : 0 < Da) (hDb : 0 < Db) (hfa : 0 < fa) (hfb : 0 < fb)
    (hq : 0 < q) :
    deriv (fun cc ↦ cc ^ 2 * (fa + fb) + 2 * cc * q * (fa / Da + fb / Db)) ((-q) * (fa / Da + fb / Db) / (fa + fb)) = 0 := by
  have hder : HasDerivAt (fun cc ↦ cc ^ 2 * (fa + fb) + 2 * cc * q * (fa / Da + fb / Db)) _ ((-q) * (fa / Da + fb / Db) / (fa + fb)) :=
    (((hasDerivAt_id' _).fun_pow 2).mul_const (fa + fb)).fun_add ((((hasDerivAt_id' _).const_mul 2).mul_const q).mul_const (fa / Da + fb / Db))
  rw [hder.deriv]
  grind

/-- With two excited levels and Kirkwood's trial function at cc = −q·S(−1)/S(0), the Hylleraas functional, in units of ħ²/m, equals −q²·S(−1)²/(2S(0)). -/
theorem kirkwood_functional_value_at_stationary_point (Da Db fa fb q : ℝ) (hDa : 0 < Da) (hDb : 0 < Db) (hfa : 0 < fa) (hfb : 0 < fb)
    (hq : 0 < q) :
    (((-q) * (fa / Da + fb / Db) / (fa + fb)) ^ 2 * (fa + fb) + 2 * ((-q) * (fa / Da + fb / Db) / (fa + fb)) * q * (fa / Da + fb / Db)) / 2 = (-q ^ 2) * (fa / Da + fb / Db) ^ 2 / (2 * (fa + fb)) := by
  field_simp
  ring

/-- With two excited levels, the shortfall α − α_K in units of e²ħ²/m, namely S(−2) − S(−1)²/S(0), equals fa·fb·(1/Da − 1/Db)²/(fa + fb). -/
theorem kirkwood_shortfall_two_excited_levels (Da Db fa fb : ℝ) (hDa : 0 < Da) (hDb : 0 < Db) (hfa : 0 < fa) (hfb : 0 < fb) :
    fa / Da ^ 2 + fb / Db ^ 2 - (fa / Da + fb / Db) ^ 2 / (fa + fb) = fa * fb * (1 / Da - 1 / Db) ^ 2 / (fa + fb) := by
  field_simp
  ring

/-- With three excited levels, the shortfall α − α_K in units of e²ħ²/m is a sum over the three pairs of levels, divided by the total strength S(0). Each pair contributes the product of its oscillator strengths times the squared difference of its inverse excitation energies. -/
theorem kirkwood_shortfall_three_excited_levels (Da Db Dc fa fb fc : ℝ) (hDa : 0 < Da) (hDb : 0 < Db) (hDc : 0 < Dc) (hfa : 0 < fa)
    (hfb : 0 < fb) (hfc : 0 < fc) :
    fa / Da ^ 2 + fb / Db ^ 2 + fc / Dc ^ 2 - (fa / Da + fb / Db + fc / Dc) ^ 2 / (fa + fb + fc) = (fa * fb * (1 / Da - 1 / Db) ^ 2 + fa * fc * (1 / Da - 1 / Dc) ^ 2 + fb * fc * (1 / Db - 1 / Dc) ^ 2) / (fa + fb + fc) := by
  field_simp
  ring

end KirkwoodSLowerBoundOnThe
